import Mathlib

/-!
# Hydrogen-driven build-up of silicon–oxide interface traps with repassivation

Atomic hydrogen reaches a silicon–oxide interface with n0 bonds per unit area, each passivated or dangling (a trap). Atoms depassivate bonds with constant cross-section a and repassivate them with constant cross-section b. The mean areal trap density N obeys dN/dx = a(n0 − N) − bN, where x is the hydrogen fluence (atoms arrived per unit area). fS = n0·a/(a + b) is the saturation density; fN and fG are the trap densities starting from zero and from ns, respectively.

In the last two theorems x is instead depth in the oxide, of thickness ww. Hydrogen, injected at x = 0 and absorbed by silicon at x = ww, diffuses with coefficient dd and is lost at first-order rate k; ll = √(dd/k) is the diffusion length. The profile (ll/dd)·sinh((ww − x)/ll)/cosh(ww/ll) is the time-integrated concentration of mobile hydrogen per unit injected fluence.
-/

open Real

namespace HydrogenDrivenBuildUpOfSilicon

/-- The trap density fG = fS + (ns − fS)·exp(−(a + b)x) satisfies the rate equation: its derivative with respect to fluence is the depassivation term a(n0 − fG) minus the repassivation term b·fG. -/
theorem general_trap_density_satisfies_rate_equation (x a b n0 ns fS fG : ℝ) (hx : 0 < x) (ha : 0 < a) (hb : 0 < b) (hn0 : 0 < n0)
    (hns : 0 < ns) (efS : fS = n0 * a / (a + b))
    (efG : fG = fS + (ns - fS) * exp ((-(a + b)) * x)) :
    deriv (fun x ↦ n0 * a / (a + b) + (ns - n0 * a / (a + b)) * exp ((-(a + b)) * x)) x = a * (n0 - fG) - b * fG := by
  subst efG efS
  have hder : HasDerivAt (fun x ↦ n0 * a / (a + b) + (ns - n0 * a / (a + b)) * exp ((-(a + b)) * x)) _ x :=
    (((hasDerivAt_id' _).const_mul (-(a + b))).exp.const_mul (ns - n0 * a / (a + b))).const_add (n0 * a / (a + b))
  rw [hder.deriv]
  field_simp
  ring

/-- At zero fluence the general expression for the trap density equals the starting density ns. -/
theorem general_trap_density_at_zero_fluence (a b n0 ns : ℝ) (ha : 0 < a) (hb : 0 < b) (hn0 : 0 < n0) (hns : 0 < ns) :
    n0 * a / (a + b) + (ns - n0 * a / (a + b)) * exp ((-(a + b)) * 0) = ns := by
  norm_num

/-- With the starting trap density set to zero, the general expression becomes the build-up law fN = fS·(1 − exp(−(a + b)x)). -/
theorem passivated_start_gives_buildup_law (x a b n0 fS fN : ℝ) (hx : 0 < x) (ha : 0 < a) (hb : 0 < b) (hn0 : 0 < n0)
    (efS : fS = n0 * a / (a + b)) (efN : fN = fS * (1 - exp ((-(a + b)) * x))) :
    n0 * a / (a + b) + (0 - n0 * a / (a + b)) * exp ((-(a + b)) * x) = fN := by
  subst efN efS
  ring

/-- The build-up law fN satisfies the rate equation: its derivative with respect to fluence is a(n0 − fN) − b·fN. -/
theorem buildup_law_satisfies_rate_equation (x a b n0 fS fN : ℝ) (hx : 0 < x) (ha : 0 < a) (hb : 0 < b) (hn0 : 0 < n0)
    (efS : fS = n0 * a / (a + b)) (efN : fN = fS * (1 - exp ((-(a + b)) * x))) :
    deriv (fun x ↦ n0 * a / (a + b) * (1 - exp ((-(a + b)) * x))) x = a * (n0 - fN) - b * fN := by
  subst efN efS
  have hder : HasDerivAt (fun x ↦ n0 * a / (a + b) * (1 - exp ((-(a + b)) * x))) _ x :=
    (((hasDerivAt_id' _).const_mul (-(a + b))).exp.const_sub 1).const_mul (n0 * a / (a + b))
  rw [hder.deriv]
  field_simp
  ring

/-- The slope of the build-up law with respect to fluence is a·n0·exp(−(a + b)x). -/
theorem buildup_slope_decays_exponentially (x a b n0 : ℝ) (hx : 0 < x) (ha : 0 < a) (hb : 0 < b) (hn0 : 0 < n0) :
    deriv (fun x ↦ n0 * a / (a + b) * (1 - exp ((-(a + b)) * x))) x = a * n0 * exp ((-(a + b)) * x) := by
  have hder : HasDerivAt (fun x ↦ n0 * a / (a + b) * (1 - exp ((-(a + b)) * x))) _ x :=
    (((hasDerivAt_id' _).const_mul (-(a + b))).exp.const_sub 1).const_mul (n0 * a / (a + b))
  rw [hder.deriv]
  field_simp

/-- With the repassivation cross-section set to zero, the build-up law reduces to n0·(1 − exp(−a·x)). -/
theorem buildup_law_without_repassivation (x a n0 : ℝ) (hx : 0 < x) (ha : 0 < a) (hn0 : 0 < n0) (hne : a + 0 ≠ 0) :
    n0 * a / (a + 0) * (1 - exp ((-(a + 0)) * x)) = n0 * (1 - exp ((-a) * x)) := by
  field_simp
  ring

/-- At the injection face x = 0, the time-integrated diffusive flux per unit injected fluence, −dd times the depth derivative of the hydrogen profile, equals 1. -/
theorem oxide_profile_has_unit_flux_at_injection_face (ll ww dd : ℝ) (hll : 0 < ll) (hww : 0 < ww) (hdd : 0 < dd) :
    (-dd) * deriv (fun x ↦ ll / dd * sinh ((ww - x) / ll) / cosh (ww / ll)) 0 = 1 := by
  have hder : HasDerivAt (fun x ↦ ll / dd * sinh ((ww - x) / ll) / cosh (ww / ll)) _ 0 :=
    ((((hasDerivAt_id' _).const_sub ww).div_const ll).sinh.const_mul (ll / dd)).div_const (cosh (ww / ll))
  rw [hder.deriv]
  field_simp
  ring

/-- The time-integrated hydrogen profile is zero at the absorbing silicon interface x = ww. -/
theorem oxide_profile_vanishes_at_silicon_interface (ll ww dd : ℝ) (hll : 0 < ll) (hww : 0 < ww) (hdd : 0 < dd) :
    ll / dd * sinh ((ww - ww) / ll) / cosh (ww / ll) = 0 := by
  norm_num

end HydrogenDrivenBuildUpOfSilicon
